import Mathlib

/-!
# Cost per good bit and layer count in a three-dimensional memory array

A three-dimensional memory array has n word-line layers that store data; n is treated as a positive real number. Each data layer contributes B bits per wafer, counted over all dies before any rejection. A processed wafer costs Cf + cl·n, where Cf is the cost independent of the layer count and cl is the added cost per data layer.

Without losses from the data layers, a fraction Y of the dies is good. Each data layer independently rejects the same fraction ℓ of the otherwise good dies, and q = −ln(1 − ℓ) is the loss coefficient per layer. A die with a failed layer is discarded whole, so the die yield is Y·exp(−q·n). The cost per good bit is then (Cf + cl·n)·exp(q·n)/(B·Y·n).
-/

open Real

namespace CostPerGoodBitAndLayer

/-- The derivative of the natural logarithm of the cost per good bit with respect to the layer count n is (q·n·(Cf + cl·n) − Cf)/(n·(Cf + cl·n)). -/
theorem deriv_log_cost_per_good_bit (Cf cl q n B Y : ℝ) (hCf : 0 < Cf) (hcl : 0 < cl) (hq : 0 < q) (hn : 0 < n) (hB : 0 < B)
    (hY : 0 < Y) :
    deriv (fun n ↦ log ((Cf + cl * n) * exp (q * n) / (B * Y * n))) n = (q * n * (Cf + cl * n) - Cf) / (n * (Cf + cl * n)) := by
  have hder : HasDerivAt (fun n ↦ log ((Cf + cl * n) * exp (q * n) / (B * Y * n))) _ n :=
    (((((hasDerivAt_id' _).const_mul cl).const_add Cf).fun_mul ((hasDerivAt_id' _).const_mul q).exp).fun_div ((hasDerivAt_id' _).const_mul (B * Y)) (by positivity)).log (by positivity)
  rw [hder.deriv]
  field_simp
  ring

/-- When the change in cost per good bit from n to n + 1 layers is written as exp(q·n)/(B·Y·n·(n + 1)) times a second factor, that second factor equals (exp(q) − 1)·n·(Cf + cl·(n + 1)) − Cf. -/
theorem added_layer_cost_change_numerator_eq (Cf cl q n : ℝ) (hCf : 0 < Cf) (hcl : 0 < cl) (hq : 0 < q) (hn : 0 < n) :
    n * (Cf + cl * (n + 1)) * exp q - (n + 1) * (Cf + cl * n) = (exp q - 1) * n * (Cf + cl * (n + 1)) - Cf := by
  ring

end CostPerGoodBitAndLayer
